import Mathlib

/-!
# Energy barriers of a uniaxial magnetic moment in an opposing field

A single magnetic moment of fixed length has a uniaxial anisotropy, and a field is applied along the easy axis, against the initial direction of the moment. The variable z is the cosine of the angle between the moment and its initial direction, so the moment starts at z = 1 and is reversed at z = −1. The symbol x is the applied field divided by the anisotropy field 2K/(μ₀Mₛ), where K is the effective anisotropy energy density and Mₛ the saturation magnetisation. The symbol G is KV/(k_B T), with V the volume of the element and T the temperature. Both x and G are positive. In units of k_B T, the energy of the moment is G(1 − z² + 2xz). For x < 1 its maximum lies at z = x, between the two easy directions.
-/

open Real

namespace EnergyBarriersOfAUniaxialMagnetic

/-- The energy of the moment, in units of k_B T, equals G(1 + x²) minus G(z − x)². -/
theorem energy_eq_completed_square (x G z : ℝ) (hx : 0 < x) (hG : 0 < G) :
    G * (1 - z ^ 2 + 2 * x * z) = G * (1 + x ^ 2) - G * (z - x) ^ 2 := by
  ring

/-- The energy at z = x minus the energy at the initial direction z = 1 is G(1 − x)², in units of k_B T. -/
theorem energy_difference_from_initial_direction (x G : ℝ) (hx : 0 < x) (hG : 0 < G) :
    G * (1 - x ^ 2 + 2 * x * x) - G * (1 - 1 ^ 2 + 2 * x * 1) = G * (1 - x) ^ 2 := by
  ring

/-- The energy at z = x minus the energy at the reversed direction z = −1 is G(1 + x)², in units of k_B T. -/
theorem energy_difference_from_reversed_direction (x G : ℝ) (hx : 0 < x) (hG : 0 < G) :
    G * (1 - x ^ 2 + 2 * x * x) - G * (1 - (-1) ^ 2 + 2 * x * (-1)) = G * (1 + x) ^ 2 := by
  ring

end EnergyBarriersOfAUniaxialMagnetic
